import Mathlib

/-!
# Potential fluctuations from frozen impurities in a compensated semiconductor

A semiconductor contains singly charged donors and acceptors of total concentration N. They are in equilibrium as a weakly coupled classical plasma at the freezing temperature T₀ and keep their positions at lower temperatures T. Free carriers of one sign, with the same concentration n at T₀ and at T, obey Boltzmann statistics and screen linearly.

The theorems concern the variance of an electron's potential energy at T, divided by its unscreened value for n → 0. This variance ratio is (2b + (1 + th)·s) / (2(b + s)²), with b = √(1 + th·s²) = √(1 + n/N). Here th = T/T₀ is the temperature ratio, and s = √(nT₀/(NT)) measures the carrier concentration.
-/

open Real

namespace PotentialFluctuationsFromFrozenImpuritiesIn

/-- At zero carrier concentration (s = 0), the formula for the variance ratio gives 1. -/
theorem variance_ratio_at_zero_carriers (th : ℝ) (hth : 0 < th) (hne : 2 * (√(1 + th * 0 ^ 2) + 0) ^ 2 ≠ 0) :
    (2 * √(1 + th * 0 ^ 2) + (1 + th) * 0) / (2 * (√(1 + th * 0 ^ 2) + 0) ^ 2) = 1 := by
  norm_num

/-- The derivative of the variance ratio with respect to s, taken at s = 0 with the temperature ratio th held fixed, is −(3 − th)/2. -/
theorem deriv_variance_ratio_at_zero_carriers (th : ℝ) (hth : 0 < th) (hne : 2 * (√(1 + th * 0 ^ 2) + 0) ^ 2 ≠ 0) :
    deriv (fun s ↦ (2 * √(1 + th * s ^ 2) + (1 + th) * s) / (2 * (√(1 + th * s ^ 2) + s) ^ 2)) 0 = (-(3 - th)) / 2 := by
  have hder : HasDerivAt (fun s ↦ (2 * √(1 + th * s ^ 2) + (1 + th) * s) / (2 * (√(1 + th * s ^ 2) + s) ^ 2)) _ 0 :=
    (((((((hasDerivAt_id' _).fun_pow 2).const_mul th).const_add 1).sqrt (by positivity)).const_mul 2).fun_add ((hasDerivAt_id' _).const_mul (1 + th))).fun_div ((((((((hasDerivAt_id' _).fun_pow 2).const_mul th).const_add 1).sqrt (by positivity)).fun_add (hasDerivAt_id' _)).fun_pow 2).const_mul 2) (by positivity)
  rw [hder.deriv]
  simp
  ring

end PotentialFluctuationsFromFrozenImpuritiesIn
